import Mathlib

/-!
# Diamagnetism in two-component Dirac theory: magnetic response and energy bounds

For a Dirac particle (mass m, charge q), X maps upper to lower spinor components. For a free particle with momentum p in a constant vector potential t·A, X = σ·u/(1+√(1+u²)) with u = (p−tqA)/(mc). Ap and Al are the components of −qA/(mc) perpendicular and parallel to p; eta = |p|/(mc) and Gam = √(1+eta²).

For a hydrogen-like ground state in a uniform field B (gauge origin at the nucleus), ζ = Ze²/(4πε₀ħc), g = √(1−ζ²), a = ħ/(mcζ), bb = eBa²/ħ and E_dia = e²B²a²/(4m). M₀ sums the squared magnetic couplings to all states, M₁ weights them by ground-state energy minus state energy, and λ is the ground state's share of M₀. E₋ is the second-order energy from negative-energy states. The nonrelativistic orbital Hamiltonian (L_z = 0) is T − 1/r in units ζ²mc² and a, with T the kinetic plus diamagnetic term.
-/

open Real

namespace DiamagnetismInTwoComponentDiracTheory

/-- With ζ² written as 1 − g², the factor 2g(1 + g) + ζ² that occurs in the moment M₁ equals (1 + g)². -/
theorem first_moment_factor_is_perfect_square (g : ℝ) (hg : 0 < g) :
    2 * g * (1 + g) + (1 - g ^ 2) = (1 + g) ^ 2 := by
  ring

/-- With λ = (1 − g)(1 + 2g)/3, the expression (1 + 2g)(1 − λ)/3 for the upper bound on E₋/E_dia equals (2 + 3g + 4g³)/9. -/
theorem negative_energy_bound_expression_as_cubic (g : ℝ) (hg : 0 < g) :
    (1 + 2 * g) * (1 - (1 - g) * (1 + 2 * g) / 3) / 3 = (2 + 3 * g + 4 * g ^ 3) / 9 := by
  ring

/-- The expression (1 − s)·bb/2 − 1/(2s), which comes from splitting the orbital Hamiltonian into (1 − s)T and sT − 1/r, equals bb/2 − √bb at s = 1/√bb. -/
theorem orbital_lower_bound_expression_at_inverse_sqrt_field (bb : ℝ) (hbb : 0 < bb) :
    (1 - 1 / √bb) * bb / 2 - 1 / (2 * (1 / √bb)) = bb / 2 - √bb := by
  grind

/-- The expression −√bb for the strong-field lower bound on the spin-down energy, minus the energy −1/2 − bb/2 obtained with X frozen at its field-free value, equals (√bb − 1)²/2. -/
theorem spin_down_bound_minus_frozen_energy_is_half_square (bb : ℝ) (hbb : 0 < bb) :
    (-√bb) - ((-1) / 2 - bb / 2) = (√bb - 1) ^ 2 / 2 := by
  grind

end DiamagnetismInTwoComponentDiracTheory
